import Mathlib

/-!
# Boltzmann transport in a metal film with partly specular faces

A metal film of thickness d carries a current along x, in its plane. Its electrons obey the linearised Boltzmann equation with a single relaxation time t, and the film plane is a mirror plane of the bands. Both faces reflect an arriving electron specularly with probability p and otherwise diffusely.

For electrons moving away from the face at z = 0, z is the distance from that face, u > 0 the velocity component along the film normal, v the component along x, and y = eE the elementary charge times the electric field. The deviation of the occupation from equilibrium, divided by −∂f₀/∂ε, is Φ = −y t v (1 − b exp(−z/(t u))), where f₀ is the equilibrium occupation, ε the energy and b the amplitude of the surface term. The quantity q = exp(−d/(t u)) is the decay factor across the film.
-/

open Real

namespace BoltzmannTransportInAMetalFilm

/-- For electrons moving away from the face at z = 0, the deviation Φ satisfies the linearised Boltzmann equation u ∂Φ/∂z + Φ/t = −y v, for any positive amplitude b. -/
theorem film_solution_satisfies_boltzmann_equation (z t u v b y : ℝ) (hz : 0 < z) (ht : 0 < t) (hu : 0 < u) (hv : 0 < v) (hb : 0 < b)
    (hy : 0 < y) :
    u * deriv (fun z ↦ (-y) * t * v * (1 - b * exp ((-z) / (t * u)))) z + (-y) * t * v * (1 - b * exp ((-z) / (t * u))) / t = (-y) * v := by
  have hder : HasDerivAt (fun z ↦ (-y) * t * v * (1 - b * exp ((-z) / (t * u)))) _ z :=
    ((((hasDerivAt_id' _).fun_neg.div_const (t * u)).exp.const_mul b).const_sub 1).const_mul ((-y) * t * v)
  rw [hder.deriv]
  field_simp
  ring

/-- The amplitude b = (1 − p)/(1 − pq) satisfies the condition 1 − b = p(1 − bq) for partly specular reflection at a face. -/
theorem amplitude_satisfies_face_condition (p q : ℝ) (hp : 0 < p) (hq : 0 < q) (hne : 1 - p * q ≠ 0) :
    1 - (1 - p) / (1 - p * q) = p * (1 - q * (1 - p) / (1 - p * q)) := by
  field_simp
  ring

/-- The factor (1 − q)/(1 − pq), which enters the surface term of the film conductivity, equals 1 minus the remainder (1 − p)q/(1 − pq). -/
theorem surface_factor_eq_one_sub_remainder (p q : ℝ) (hp : 0 < p) (hq : 0 < q) (hne : 1 - p * q ≠ 0) :
    (1 - q) / (1 - p * q) = 1 - (1 - p) * q / (1 - p * q) := by
  grind

/-- The decay factor q minus the remainder (1 − p)q/(1 − pq) equals pq(1 − q)/(1 − pq). -/
theorem decay_factor_sub_remainder (p q : ℝ) (hp : 0 < p) (hq : 0 < q) (hne : 1 - p * q ≠ 0) :
    q - (1 - p) * q / (1 - p * q) = p * q * (1 - q) / (1 - p * q) := by
  grind

end BoltzmannTransportInAMetalFilm
